import Mathlib

/-!
# Surface step of a drying film over a line

A film of solids and solvent covers wide, flat-topped lines of height dd on a flat floor. Heights are measured from the floor; a step is the surface height above a line minus that above the floor. When flow stops, the solids volume fraction is p everywhere and the step is s0. Each vertical column then keeps its solids and base area and shrinks only in height. Volumes add, and no pores form. At a later solids volume fraction q, the same in all columns, the step is sq; the dry film has volume fraction 1.

For two coats, Hh and u are the heights of the first and second wet surfaces, each level and covering what lies below when flow stops at p. The dried first coat, with surface heights zf above the floor and zl above a line, neither dissolves nor swells.
-/

open Real

namespace SurfaceStepOfADryingFilm

/-- The step s(q) = dd − (dd − s0)·p/q satisfies the differential equation q·ds/dq = dd − s, where q is the solids volume fraction. -/
theorem step_satisfies_drying_equation (p q dd s0 sq : ℝ) (hp : 0 < p) (hq : 0 < q) (hdd : 0 < dd) (hs0 : 0 < s0)
    (esq : sq = dd - (dd - s0) * p / q) :
    q * deriv (fun q ↦ dd - (dd - s0) * p / q) q = dd - sq := by
  subst esq
  have hder : HasDerivAt (fun q ↦ dd - (dd - s0) * p / q) _ q :=
    ((hasDerivAt_const _ ((dd - s0) * p)).fun_div (hasDerivAt_id' _) (by positivity)).const_sub dd
  rw [hder.deriv]
  field_simp
  ring

/-- At the solids volume fraction p, the formula for the step gives the wet step s0. -/
theorem step_at_flow_stop_eq_wet_step (p dd s0 : ℝ) (hp : 0 < p) (hdd : 0 < dd) (hs0 : 0 < s0) :
    dd - (dd - s0) * p / p = s0 := by
  field_simp
  ring

/-- At solids volume fraction 1, the formula for the step gives the dry step (1 − p)·dd + p·s0. -/
theorem dry_step_of_unlevelled_film (p dd s0 : ℝ) (hp : 0 < p) (hdd : 0 < dd) (hs0 : 0 < s0) :
    dd - (dd - s0) * p / 1 = (1 - p) * dd + p * s0 := by
  ring

/-- After two coats, each level when flow stops at solids volume fraction p, the dry step is (1 − p)²·dd. -/
theorem dry_step_after_two_level_coats (p u Hh dd zf zl : ℝ) (hp : 0 < p) (hu : 0 < u) (hHh : 0 < Hh) (hdd : 0 < dd)
    (ezf : zf = p * Hh) (ezl : zl = dd + p * (Hh - dd)) :
    zl + p * (u - zl) - (zf + p * (u - zf)) = (1 - p) ^ 2 * dd := by
  subst ezl ezf
  ring

end SurfaceStepOfADryingFilm
